import Mathlib

/-!
# Thermal band-edge shift and electron density response in a sound wave

An electron at the minimum of an isotropic parabolic conduction band, with effective mass ms, couples to longitudinal sound waves of speed vs in a medium of density rho and volume Vol. D is the deformation potential (energy per unit strain), hb the reduced Planck constant and Th the Boltzmann constant times temperature. To order D², the thermal band-edge shift is −ms·D²·Th²/(π²·rho·hb³·vs³) times J(b), where b = 2·ms·vs²/Th and J(b) is the principal value of ∫₀^∞ x³/[(eˣ − 1)(x² − b²)] dx. For large b, J(b) ≈ −π⁴/(15b²).

In a classical wave the electron has the potential energy U0·cos(qx − wt), with wave number q and angular frequency w. Its first-order wave function is Vol^(−1/2)·[1 + ca·exp(i(qx − wt)) + cb·exp(−i(qx − wt))], and eq = hb²q²/(2·ms) is the band energy at q.
-/

open Real

namespace ThermalBandEdgeShiftAndElectron

/-- Inserting the large-b form −π⁴/(15b²) for J(b) in the thermal band-edge shift gives π²·D²·Th⁴/(60·rho·ms·hb³·vs⁷). -/
theorem cold_limit_band_edge_shift (ms vs hb D rho Th : ℝ) (hms : 0 < ms) (hvs : 0 < vs) (hhb : 0 < hb) (hD : 0 < D)
    (hrho : 0 < rho) (hTh : 0 < Th) :
    (-(ms * D ^ 2 * Th ^ 2 / (π ^ 2 * rho * hb ^ 3 * vs ^ 3))) * ((-π ^ 4) / (15 * (2 * ms * vs ^ 2 / Th) ^ 2)) = π ^ 2 * D ^ 2 * Th ^ 4 / (60 * rho * ms * hb ^ 3 * vs ^ 7) := by
  field_simp
  ring

/-- For ca = (U0/2)/(hb·w − eq) and cb = −(U0/2)/(hb·w + eq), the amplitude 2(ca + cb)/Vol of the first-order electron density modulation equals 2·U0·eq/(Vol·((hb·w)² − eq²)), away from the resonance hb·w = eq. -/
theorem density_modulation_amplitude_from_wave_coefficients (q ms hb Vol U0 w eq ca cb : ℝ) (hq : 0 < q) (hms : 0 < ms) (hhb : 0 < hb)
    (hVol : 0 < Vol) (hU0 : 0 < U0) (hw : 0 < w) (hne : hb * w - eq ≠ 0)
    (hne1 : Vol * ((hb * w) ^ 2 - eq ^ 2) ≠ 0) (eeq : eq = hb ^ 2 * q ^ 2 / (2 * ms))
    (eca : ca = U0 / 2 / (hb * w - eq)) (ecb : cb = (-(U0 / 2)) / (hb * w + eq)) :
    2 * (ca + cb) / Vol = U0 * 2 * eq / (Vol * ((hb * w) ^ 2 - eq ^ 2)) := by
  subst ecb eca eeq
  grind

end ThermalBandEdgeShiftAndElectron
